import Mathlib

/-!
# Monomer fraction of a dimerising precursor vapour

A vapour holds dimers and monomers, ideal gases at temperature T, in equilibrium D ⇌ 2M with dissociation constant K = p_M²/p_D and pressure P = p_M + p_D. Each monomer carries one metal atom. q is the fraction of formula units present as monomer, so p_M = 2qP/(1+q) and p_D = (1−q)P/(1+q). Further, r = P/K, x = 4P/K and z = nkT/K, with n the metal-atom density and k Boltzmann's constant. Wall fluxes assume Maxwellian velocities, a dimer having twice the monomer mass.

In the theorem on the crossover temperature T½, where q = 1/2, r instead is P/P₀ for a reference pressure P₀, and b = ΔS/R + ln(3p°/(4P₀)). Here K = p°·exp(ΔS/R − ΔH/(RT)), with constant molar dissociation enthalpy ΔH and entropy ΔS, standard pressure p° and gas constant R, so RT½/ΔH = 1/(b − ln r).
-/

open Real

namespace MonomerFractionOfADimerisingPrecursor

/-- With pressures in units of K, the partial pressures 2qr/(1+q) of the monomer and (1−q)r/(1+q) of the dimer give the quotient p_M²/p_D = 4q²r/(1−q²). -/
theorem mass_action_quotient_in_monomer_fraction (r q : ℝ) (hr : 0 < r) (hq : 0 < q) (hne : (1 - q) * r / (1 + q) ≠ 0)
    (hne1 : 1 - q ^ 2 ≠ 0) :
    (2 * q * r / (1 + q)) ^ 2 / ((1 - q) * r / (1 + q)) = 4 * q ^ 2 * r / (1 - q ^ 2) := by
  grind

/-- The monomer fraction q = 1/√(1+4r) satisfies the equilibrium condition 4q²r/(1−q²) = 1. -/
theorem monomer_fraction_satisfies_equilibrium_at_given_pressure (r : ℝ) (hr : 0 < r) (hne : 1 - (1 / √(1 + 4 * r)) ^ 2 ≠ 0) :
    4 * (1 / √(1 + 4 * r)) ^ 2 * r / (1 - (1 / √(1 + 4 * r)) ^ 2) = 1 := by
  field_simp
  rw [Real.sq_sqrt (by positivity)]
  ring

/-- The monomer mole fraction plus twice the dimer mole fraction, which is the mean number of metal atoms per molecule, equals 2/(1+q). -/
theorem mean_metal_atoms_per_molecule (q : ℝ) (hq : 0 < q) :
    2 * q / (1 + q) + 2 * (1 - q) / (1 + q) = 2 / (1 + q) := by
  ring

/-- The dimer mole fraction (1−q)/(1+q) equals the mean number of metal atoms per molecule, 2/(1+q), minus one. -/
theorem dimer_mole_fraction_eq_mean_metal_atoms_sub_one (q : ℝ) (hq : 0 < q) :
    (1 - q) / (1 + q) = 2 / (1 + q) - 1 := by
  field_simp
  ring

/-- The derivative of the monomer fraction q = 1/√(1+x) with respect to ln x, that is, to ln P at fixed K, equals −q(1−q²)/2. -/
theorem monomer_fraction_slope_against_log_pressure (x : ℝ) (hx : 0 < x) :
    x * deriv (fun x ↦ 1 / √(1 + x)) x = (-(1 / √(1 + x))) * (1 - 1 / (1 + x)) / 2 := by
  have hder : HasDerivAt (fun x ↦ 1 / √(1 + x)) _ x :=
    (hasDerivAt_const _ 1).fun_div (((hasDerivAt_id' _).const_add 1).sqrt (by positivity)) (by positivity)
  rw [hder.deriv]
  field_simp
  rw [Real.sq_sqrt (by positivity)]
  ring

/-- The logarithm of the reduced monomer pressure 4p_M/K = 2x/(1+√(1+x)) has derivative (1+q)/2 with respect to ln x, where q = 1/√(1+x). -/
theorem monomer_pressure_local_exponent (x : ℝ) (hx : 0 < x) :
    x * deriv (fun x ↦ log (2 * x / (1 + √(1 + x)))) x = (1 + 1 / √(1 + x)) / 2 := by
  have hder : HasDerivAt (fun x ↦ log (2 * x / (1 + √(1 + x)))) _ x :=
    (((hasDerivAt_id' _).const_mul 2).fun_div ((((hasDerivAt_id' _).const_add 1).sqrt (by positivity)).const_add 1) (by positivity)).log (by positivity)
  rw [hder.deriv]
  grind

/-- The factor (p_M + √2·p_D)/P, the incident metal flux relative to that of pure monomer at the same P and T, equals 1 + (√2−1)(g−1), where g = 2/(1+q) is the mean number of metal atoms per molecule. -/
theorem metal_flux_factor_in_mean_metal_atoms (q : ℝ) (hq : 0 < q) :
    (2 * q + √2 * (1 - q)) / (1 + q) = 1 + (√2 - 1) * (2 / (1 + q) - 1) := by
  field_simp
  ring

/-- With r = P/P₀, the logarithm of the reduced crossover temperature RT½/ΔH = 1/(b − ln r) has derivative 1/(b − ln r) with respect to ln r. -/
theorem crossover_temperature_pressure_exponent (r b : ℝ) (hr : 0 < r) (hb : 0 < b) (hne : b - log r ≠ 0) :
    r * deriv (fun r ↦ log (1 / (b - log r))) r = 1 / (b - log r) := by
  have hder : HasDerivAt (fun r ↦ log (1 / (b - log r))) _ r :=
    ((hasDerivAt_const _ 1).fun_div (((hasDerivAt_id' _).log (by positivity)).const_sub b) hne).log (by positivity)
  rw [hder.deriv]
  field_simp
  ring

/-- The monomer fraction q = 2/(1+√(1+8z)) satisfies 2zq² + q = 1, the equilibrium condition at prescribed metal-atom density. -/
theorem monomer_fraction_satisfies_equilibrium_at_given_density (z : ℝ) (hz : 0 < z) :
    2 * z * (2 / (1 + √(1 + 8 * z))) ^ 2 + 2 / (1 + √(1 + 8 * z)) = 1 := by
  grind

end MonomerFractionOfADimerisingPrecursor
